import Mathlib

/-!
# Gold diffusion into a wafer by the kick-out mechanism

Gold enters a wafer of thickness d from both faces. Interstitial gold, kept at its equilibrium concentration, becomes substitutional by kicking out self-interstitials, which diffuse to the faces. Local mass action holds, storage of self-interstitials is neglected, and their concentration is set to zero at the faces.

t is the time since the start, when the wafer held no substitutional gold. D0 = D_I·C_I*/C_s*, with D_I the diffusion coefficient of the self-interstitials and C_I*, C_s* the equilibrium concentrations of self-interstitials and substitutional gold. Concentrations of substitutional gold are given in units of C_s*.

In a model with three interior sites, at depths d/4, d/2 and 3d/4, mc is the concentration at the centre site, mout that at each outer site, and r = mout/mc. In the continuous wafer, cc is the concentration at the centre.
-/

open Real

namespace GoldDiffusionIntoAWaferBy

/-- With outer concentrations r = (1 + √17)/4 times the central one, the centre concentration 4√(5 − √17)·√(D0·t)/d satisfies the rate equation of the centre site. -/
theorem three_site_solution_satisfies_centre_rate_equation (t d D0 mc r mout : ℝ) (ht : 0 < t) (hd : 0 < d) (hD0 : 0 < D0) (hne : mc ≠ 0)
    (hne1 : mout ≠ 0) (emc : mc = 4 * √(5 - √17) * √(D0 * t) / d) (er : r = (1 + √17) / 4)
    (emout : mout = r * mc) :
    deriv (fun t ↦ 4 * √(5 - √17) * √(D0 * t) / d) t = D0 / (d / 4) ^ 2 * (2 / mc - 2 / mout) := by
  subst emout er emc
  have hder : HasDerivAt (fun t ↦ 4 * √(5 - √17) * √(D0 * t) / d) _ t :=
    ((((hasDerivAt_id' _).const_mul D0).sqrt (by positivity)).const_mul (4 * √(5 - √17))).div_const d
  rw [hder.deriv]
  grind

/-- The outer concentration, r = (1 + √17)/4 times the centre concentration 4√(5 − √17)·√(D0·t)/d, satisfies the rate equation of an outer site. -/
theorem three_site_solution_satisfies_outer_rate_equation (t d D0 mc r mout : ℝ) (ht : 0 < t) (hd : 0 < d) (hD0 : 0 < D0) (hne : mout ≠ 0)
    (hne1 : mc ≠ 0) (emc : mc = 4 * √(5 - √17) * √(D0 * t) / d) (er : r = (1 + √17) / 4)
    (emout : mout = r * mc) :
    deriv (fun t ↦ (1 + √17) / 4 * (4 * √(5 - √17) * √(D0 * t) / d)) t = D0 / (d / 4) ^ 2 * (2 / mout - 1 / mc) := by
  subst emout er emc
  have hder : HasDerivAt (fun t ↦ (1 + √17) / 4 * (4 * √(5 - √17) * √(D0 * t) / d)) _ t :=
    (((((hasDerivAt_id' _).const_mul D0).sqrt (by positivity)).const_mul (4 * √(5 - √17))).div_const d).const_mul ((1 + √17) / 4)
  rw [hder.deriv]
  grind

/-- For the centre concentration 2√(π·D0·t)/d of the continuous wafer, the product of the concentration and its time derivative is 2π·D0/d². -/
theorem continuum_centre_concentration_mul_growth_rate (t d D0 cc : ℝ) (ht : 0 < t) (hd : 0 < d) (hD0 : 0 < D0)
    (ecc : cc = 2 * √(π * D0 * t) / d) :
    cc * deriv (fun t ↦ 2 * √(π * D0 * t) / d) t = 2 * π * D0 / d ^ 2 := by
  subst ecc
  have hder : HasDerivAt (fun t ↦ 2 * √(π * D0 * t) / d) _ t :=
    ((((hasDerivAt_id' _).const_mul (π * D0)).sqrt (by positivity)).const_mul 2).div_const d
  rw [hder.deriv]
  field_simp

end GoldDiffusionIntoAWaferBy
